import Mathlib

/-!
# Electron concentration and chalcogen pressure in IV-VI films

A IV-VI compound MX exchanges chalcogen with an ideal gas X₂ of pressure P at fixed temperature. Electrons (concentration n) and holes (p) are nondegenerate. The charged defects are dilute, singly ionised metal vacancies (acceptors) and chalcogen vacancies (donors). Mass action and neutrality give n = si·√((si² + Dv)/(si² + Av)). Here si is the intrinsic carrier concentration, Av the product of the metal-vacancy and hole concentrations, proportional to √P, and Dv the product of the chalcogen-vacancy and electron concentrations, proportional to 1/√P. With u = √(P/P_c), where P_c is the pressure at which n = p, and kap = √(Av·Dv)/si², the law reads n/si = √((1 + kap/u)/(1 + kap·u)). In the last three theorems, t stands for 1/Dv, si² and 1/si², in this order.
-/

open Real

namespace ElectronConcentrationAndChalcogenPressureIn

/-- The local pressure exponent d ln n / d ln P, written as (u/2)·d ln(n/si)/du, equals −[kap/(kap + u) + kap·u/(1 + kap·u)]/4. -/
theorem local_pressure_exponent_of_electron_concentration (kap u : ℝ) (hkap : 0 < kap) (hu : 0 < u) :
    u * deriv (fun u ↦ log ((1 + kap / u) / (1 + kap * u)) / 2) u / 2 = (-(kap / (kap + u) + kap * u / (1 + kap * u))) / 4 := by
  have hder : HasDerivAt (fun u ↦ log ((1 + kap / u) / (1 + kap * u)) / 2) _ u :=
    (((((hasDerivAt_const _ kap).fun_div (hasDerivAt_id' _) (by positivity)).const_add 1).fun_div (((hasDerivAt_id' _).const_mul kap).const_add 1) (by positivity)).log (by positivity)).div_const 2
  rw [hder.deriv]
  field_simp
  ring

/-- The factor that multiplies the low-pressure law n/si = √(kap/u) to give the full law has the slope (1/kap − kap)/2 in u at u = 0. -/
theorem low_pressure_correction_slope (kap : ℝ) (hkap : 0 < kap) (hne : 1 + kap * 0 ≠ 0) :
    deriv (fun u ↦ √((1 + u / kap) / (1 + kap * u))) 0 = (1 / kap - kap) / 2 := by
  have hder : HasDerivAt (fun u ↦ √((1 + u / kap) / (1 + kap * u))) _ 0 :=
    ((((hasDerivAt_id' _).div_const kap).const_add 1).fun_div (((hasDerivAt_id' _).const_mul kap).const_add 1) (by positivity)).sqrt (by positivity)
  rw [hder.deriv]
  norm_num

/-- At fixed u, the derivative of n/si with respect to kap at kap = 0 is (1/u − u)/2. -/
theorem electron_concentration_slope_at_zero_kap (u : ℝ) (hu : 0 < u) (hne : 1 + 0 * u ≠ 0) :
    deriv (fun kap ↦ √((1 + kap / u) / (1 + kap * u))) 0 = (1 / u - u) / 2 := by
  have hder : HasDerivAt (fun kap ↦ √((1 + kap / u) / (1 + kap * u))) _ 0 :=
    ((((hasDerivAt_id' _).div_const u).const_add 1).fun_div (((hasDerivAt_id' _).mul_const u).const_add 1) (by positivity)).sqrt (by positivity)
  rw [hder.deriv]
  norm_num

/-- At fixed Dv and si, the relative change of n per unit of the acceptor term Av is −1/(2·si²) at Av = 0. -/
theorem relative_electron_change_with_acceptor_term (Dv si : ℝ) (hDv : 0 < Dv) (hsi : 0 < si)
    (hne : si * √((si ^ 2 + Dv) / (si ^ 2 + 0)) ≠ 0) (hne1 : si ^ 2 + 0 ≠ 0) :
    deriv (fun Av ↦ si * √((si ^ 2 + Dv) / (si ^ 2 + Av))) 0 / (si * √((si ^ 2 + Dv) / (si ^ 2 + 0))) = (-1) / (2 * si ^ 2) := by
  have hder : HasDerivAt (fun Av ↦ si * √((si ^ 2 + Dv) / (si ^ 2 + Av))) _ 0 :=
    (((hasDerivAt_const _ (si ^ 2 + Dv)).fun_div ((hasDerivAt_id' _).const_add (si ^ 2)) (by positivity)).sqrt (by positivity)).const_mul si
  rw [hder.deriv]
  grind

/-- At fixed Av and si, the relative change of n per unit of the donor term Dv is 1/(2·si²) at Dv = 0. -/
theorem relative_electron_change_with_donor_term (Av si : ℝ) (hAv : 0 < Av) (hsi : 0 < si)
    (hne : si * √((si ^ 2 + 0) / (si ^ 2 + Av)) ≠ 0) :
    deriv (fun Dv ↦ si * √((si ^ 2 + Dv) / (si ^ 2 + Av))) 0 / (si * √((si ^ 2 + 0) / (si ^ 2 + Av))) = 1 / (2 * si ^ 2) := by
  have hder : HasDerivAt (fun Dv ↦ si * √((si ^ 2 + Dv) / (si ^ 2 + Av))) _ 0 :=
    ((((hasDerivAt_id' _).const_add (si ^ 2)).div_const (si ^ 2 + Av)).sqrt (by positivity)).const_mul si
  rw [hder.deriv]
  grind

/-- The factor that multiplies the large-Dv law n = si·√(Dv/(si² + Av)) to give the full law has the slope si²/2 in t = 1/Dv at t = 0. -/
theorem large_donor_term_correction_slope (si : ℝ) (hsi : 0 < si) :
    deriv (fun t ↦ √(1 + t * si ^ 2)) 0 = si ^ 2 / 2 := by
  have hder : HasDerivAt (fun t ↦ √(1 + t * si ^ 2)) _ 0 :=
    (((hasDerivAt_id' _).mul_const (si ^ 2)).const_add 1).sqrt (by positivity)
  rw [hder.deriv]
  norm_num

/-- The factor that multiplies the small-si law n = si·√(Dv/Av) to give the full law has the slope (1/Dv − 1/Av)/2 in t = si² at t = 0. -/
theorem small_intrinsic_concentration_correction_slope (Av Dv : ℝ) (hAv : 0 < Av) (hDv : 0 < Dv) (hne : 1 + 0 / Av ≠ 0) :
    deriv (fun t ↦ √((1 + t / Dv) / (1 + t / Av))) 0 = (1 / Dv - 1 / Av) / 2 := by
  have hder : HasDerivAt (fun t ↦ √((1 + t / Dv) / (1 + t / Av))) _ 0 :=
    ((((hasDerivAt_id' _).div_const Dv).const_add 1).fun_div (((hasDerivAt_id' _).div_const Av).const_add 1) (by positivity)).sqrt (by positivity)
  rw [hder.deriv]
  norm_num

/-- At fixed Av and Dv, the ratio n/si as a function of t = 1/si² has the slope (Dv − Av)/2 at t = 0. -/
theorem large_intrinsic_concentration_correction_slope (Av Dv : ℝ) (hAv : 0 < Av) (hDv : 0 < Dv) (hne : 1 + Av * 0 ≠ 0) :
    deriv (fun t ↦ √((1 + Dv * t) / (1 + Av * t))) 0 = (Dv - Av) / 2 := by
  have hder : HasDerivAt (fun t ↦ √((1 + Dv * t) / (1 + Av * t))) _ 0 :=
    ((((hasDerivAt_id' _).const_mul Dv).const_add 1).fun_div (((hasDerivAt_id' _).const_mul Av).const_add 1) (by positivity)).sqrt (by positivity)
  rw [hder.deriv]
  norm_num

end ElectronConcentrationAndChalcogenPressureIn
